import Mathlib

/-!
# Residual energy of annealed two-level systems: identities from the rate equation

Amorphous silicon is modelled as independent two-level systems with splitting ε (constant density ρ), barrier V above the upper state, attempt frequency ν, downward rate r = ν·exp(−V/kT) and upward rate r·exp(−x), where x = ε/kT. Hopping is represented by resets at rate r(1 + exp(−x)) that select the upper state with probability f(x) = 1/(1 + exp(x)). Cooling starts in equilibrium at T₀, with time scale τ; hyperbolic cooling means T = T₀/(1 + t/τ). The variables are th = kT, y = V/kT, a = ε/V, yz = V/kT₀, n = ντ/yz and z = a·ln(n). Further, ya and yb are two values of y during cooling; ua and ub are the time integrals of r from those points to the end. The expressions for reset count, free energy and residual-energy bounds are taken as given.
-/

open Real

namespace ResidualEnergyOfAnnealedTwoLevel

/-- In units of r, the reset rate 1 + exp(−x) times the probability f(x) of selecting the upper state equals the upward hopping rate exp(−x). -/
theorem reset_upward_rate_eq_boltzmann_factor (x : ℝ) (hx : 0 < x) :
    (1 + exp (-x)) / (1 + exp x) = exp (-x) := by
  simp only [Real.exp_add, Real.exp_sub, Real.exp_neg]
  field_simp
  ring

/-- In units of r, the reset rate 1 + exp(−x) times the probability 1 − f(x) of selecting the lower state equals 1, the downward hopping rate. -/
theorem reset_downward_rate_eq_one (x : ℝ) (hx : 0 < x) :
    (1 + exp (-x)) * (1 - 1 / (1 + exp x)) = 1 := by
  simp only [Real.exp_add, Real.exp_sub, Real.exp_neg]
  field_simp
  ring

/-- For hyperbolic cooling, the expression n·exp(−y)·(1 + exp(−ay)/(1 + a)) for the mean number of resets after the point y has as its negative y-derivative n·exp(−y)·(1 + exp(−ay)), the reset rate per unit y. -/
theorem neg_deriv_remaining_resets_eq_reset_rate (a y n : ℝ) (ha : 0 < a) (hy : 0 < y) (hn : 0 < n) :
    -deriv (fun y ↦ n * exp (-y) * (1 + exp ((-a) * y) / (1 + a))) y = n * exp (-y) * (1 + exp ((-a) * y)) := by
  have hder : HasDerivAt (fun y ↦ n * exp (-y) * (1 + exp ((-a) * y) / (1 + a))) _ y :=
    ((hasDerivAt_id' _).fun_neg.exp.const_mul n).fun_mul ((((hasDerivAt_id' _).const_mul (-a)).exp.div_const (1 + a)).const_add 1)
  rw [hder.deriv]
  field_simp
  ring

/-- With f the equilibrium population of the upper state, the z-derivative of f(z) − ln(1 + exp(−z))/(1 + exp(−z)) equals f′(z)·ln(1 + exp(−z)). -/
theorem antiderivative_of_population_slope_times_log (z : ℝ) (hz : 0 < z) :
    deriv (fun z ↦ 1 / (1 + exp z) - log (1 + exp (-z)) / (1 + exp (-z))) z = deriv (fun z ↦ 1 / (1 + exp z)) z * log (1 + exp (-z)) := by
  have hder1 : HasDerivAt (fun z ↦ 1 / (1 + exp z) - log (1 + exp (-z)) / (1 + exp (-z))) _ z :=
    ((hasDerivAt_const _ 1).fun_div ((hasDerivAt_id' _).exp.const_add 1) (by positivity)).fun_sub ((((hasDerivAt_id' _).fun_neg.exp.const_add 1).log (by positivity)).fun_div ((hasDerivAt_id' _).fun_neg.exp.const_add 1) (by positivity))
  have hder2 : HasDerivAt (fun z ↦ 1 / (1 + exp z)) _ z :=
    (hasDerivAt_const _ 1).fun_div ((hasDerivAt_id' _).exp.const_add 1) (by positivity)
  rw [hder1.deriv, hder2.deriv]
  simp only [Real.exp_add, Real.exp_sub, Real.exp_neg]
  field_simp
  ring

/-- For the free energy A = −π²·th²/12, the equilibrium energy A − th·dA/dth equals π²·th²/12. Both energies are divided by the density ρ. -/
theorem equilibrium_energy_from_free_energy (th : ℝ) (hth : 0 < th) :
    (-π ^ 2) * th ^ 2 / 12 - th * deriv (fun th ↦ (-π ^ 2) * th ^ 2 / 12) th = π ^ 2 * th ^ 2 / 12 := by
  have hder : HasDerivAt (fun th ↦ (-π ^ 2) * th ^ 2 / 12) _ th :=
    (((hasDerivAt_id' _).fun_pow 2).const_mul (-π ^ 2)).div_const 12
  rw [hder.deriv]
  ring

/-- The ratio of the upper bound 1/ya² + exp(−ua)/yz² on the residual energy to the lower bound exp(−ub)/yb², both in units of π²ρV²/12, equals (yb/ya)²·exp(ub)·(1 + (ya/yz)²·exp(−ua)). -/
theorem ratio_of_residual_energy_bounds (yz ya yb ua ub : ℝ) (hyz : 0 < yz) (hya : 0 < ya) (hyb : 0 < yb) (hua : 0 < ua)
    (hub : 0 < ub) :
    (1 / ya ^ 2 + exp (-ua) / yz ^ 2) / (exp (-ub) / yb ^ 2) = (yb / ya) ^ 2 * exp ub * (1 + (ya / yz) ^ 2 * exp (-ua)) := by
  simp only [Real.exp_add, Real.exp_sub, Real.exp_neg]
  field_simp

end ResidualEnergyOfAnnealedTwoLevel
